import Mathlib

/-!
# Quasiparticles in a superconducting film: the Mattis–Bardeen kernel and the equilibrium density

A kinetic-inductance detector senses quasiparticles in a weak-coupling BCS film with local conductivity and isotropic gap Δ. For photon energy ħω < 2Δ, the Mattis–Bardeen conductivity integrals contain the kernel (EE′ + Δ²)/√|(E² − Δ²)(E′² − Δ²)|, with E′ = E + ħω. Write E = Δ(1 + s − v/2) and E′ = Δ(1 + s + v/2). Here v = ħω/Δ, and s is the height of the midpoint of E and E′ above the gap edge, in units of Δ.

For dilute quasiparticles in thermal equilibrium at temperature t, with kt much smaller than the gap Δ₀ of the film without quasiparticles, the density is taken to be proportional to √t · exp(−aa/t). Here k is Boltzmann's constant and aa = Δ₀/k is the gap expressed as a temperature.
-/

open Real

namespace QuasiparticlesInASuperconductingFilmThe

/-- For positive s and v, the numerator EE′ + Δ² of the Mattis–Bardeen kernel, in units of Δ², equals (1 + s)² + 1 − v²/4. -/
theorem kernel_numerator_in_midpoint_variables (s v : ℝ) (hs : 0 < s) (hv : 0 < v) :
    (1 + s - v / 2) * (1 + s + v / 2) + 1 = (1 + s) ^ 2 + 1 - v ^ 2 / 4 := by
  ring

/-- For positive s and v, the product (E² − Δ²)(E′² − Δ²) under the kernel's square root, in units of Δ⁴, factors into s² − v²/4 and (2 + s)² − v²/4. -/
theorem kernel_radicand_factorization (s v : ℝ) (hs : 0 < s) (hv : 0 < v) :
    ((1 + s - v / 2) ^ 2 - 1) * ((1 + s + v / 2) ^ 2 - 1) = (s ^ 2 - v ^ 2 / 4) * ((2 + s) ^ 2 - v ^ 2 / 4) := by
  ring

/-- For positive t and aa, the temperature dependence √t · exp(−aa/t) of the equilibrium quasiparticle density has a logarithm whose derivative with respect to t, multiplied by t, equals aa/t + 1/2, that is, Δ₀/(kt) + 1/2. -/
theorem equilibrium_density_logarithmic_temperature_derivative (t aa : ℝ) (ht : 0 < t) (haa : 0 < aa) :
    t * deriv (fun t ↦ log (√t * exp ((-aa) / t))) t = aa / t + 1 / 2 := by
  have hder : HasDerivAt (fun t ↦ log (√t * exp ((-aa) / t))) _ t :=
    (((hasDerivAt_id' _).sqrt (by positivity)).fun_mul ((hasDerivAt_const _ (-aa)).fun_div (hasDerivAt_id' _) (by positivity)).exp).log (by positivity)
  rw [hder.deriv]
  field_simp
  rw [Real.sq_sqrt (by positivity)]
  ring

end QuasiparticlesInASuperconductingFilmThe
